import Mathlib

/-!
# Zero-field splitting parameters D and E under an exchange of the y and z axes

A spin multiplet with S ≥ 1 in zero magnetic field has, in the principal frame of its real symmetric traceless splitting tensor, the Hamiltonian H = D(Sz² − S(S+1)/3) + E(Sx² − Sy²). Relabelling the axes as (x′, y′, z′) = (−x, z, y) describes the same operator with the parameters D′ = −(D + 3E)/2 and E′ = (E − D)/2. These two formulas are taken as premises. A labelling is called standard if 0 ≤ E/D ≤ 1/3.

In the theorem on the ratio E/D, rho is the parameter D before relabelling, taken positive, and eta is the ratio E/D, so that eta * rho is E. In the theorems on the boundary E/D = 1/3, Dv is the parameter D before relabelling and Dv / 3 is E.
-/

open Real

namespace ZeroFieldSplittingParametersDAnd

/-- For D > 0, η = E/D > 0 and D′ ≠ 0, the relabelled parameters have the ratio E′/D′ = (1 − η)/(1 + 3η). -/
theorem e_over_d_ratio_after_yz_exchange (rho eta : ℝ) (hrho : 0 < rho) (heta : 0 < eta) (hne : (-(rho + 3 * eta * rho)) / 2 ≠ 0) :
    (eta * rho - rho) / 2 / ((-(rho + 3 * eta * rho)) / 2) = (1 - eta) / (1 + 3 * eta) := by
  field_simp
  ring

/-- For E = D/3, the relabelled parameter D′ = −(D + 3E)/2 equals −D. -/
theorem yz_exchange_negates_d_at_ratio_one_third (Dv : ℝ) :
    (-(Dv + 3 * (Dv / 3))) / 2 = -Dv := by
  ring

/-- For E = D/3, the relabelled parameter E′ = (E − D)/2 equals −D/3, that is, −E. -/
theorem yz_exchange_negates_e_at_ratio_one_third (Dv : ℝ) :
    (Dv / 3 - Dv) / 2 = (-Dv) / 3 := by
  ring

end ZeroFieldSplittingParametersDAnd
